import Mathlib

/-!
# Gate resistor of a switched-off FET: RF loss and step response

A switched-off FET is modelled by two equal, constant capacitances Cg, one from drain to gate and one from gate to source, and a resistor Rg from the gate to a control voltage. The channel does not conduct.

For an RF signal of angular frequency ω at the drain, with the source grounded and the control voltage constant, x = ωCgRg. The shunt conductance seen at the drain, divided by ωCg, is x/(1 + 4x²). At fixed ω and Cg, x is proportional to Rg.

For a step of the control voltage, with drain and source held at fixed voltages, t is the time since the step divided by RgCg. The change in gate voltage, divided by the height of the step, is 1 − exp(−t/2).
-/

open Real

namespace GateResistorOfASwitchedOff

/-- For x > 0, the derivative of the scaled drain conductance x/(1 + 4x²) with respect to x is (1 − 4x²)/(1 + 4x²)². -/
theorem deriv_scaled_drain_conductance (x : ℝ) (hx : 0 < x) :
    deriv (fun x ↦ x / (1 + 4 * x ^ 2)) x = (1 - 4 * x ^ 2) / (1 + 4 * x ^ 2) ^ 2 := by
  have hder : HasDerivAt (fun x ↦ x / (1 + 4 * x ^ 2)) _ x :=
    (hasDerivAt_id' _).fun_div ((((hasDerivAt_id' _).fun_pow 2).const_mul 4).const_add 1) (by positivity)
  rw [hder.deriv]
  ring

/-- For t > 0, the scaled gate voltage v(t) = 1 − exp(−t/2) satisfies the charging equation 2 dv/dt + v = 1. -/
theorem gate_step_response_satisfies_charging_equation (t : ℝ) (ht : 0 < t) :
    2 * deriv (fun t ↦ 1 - exp ((-t) / 2)) t + 1 - exp ((-t) / 2) = 1 := by
  have hder : HasDerivAt (fun t ↦ 1 - exp ((-t) / 2)) _ t :=
    ((hasDerivAt_id' _).fun_neg.div_const 2).exp.const_sub 1
  rw [hder.deriv]
  ring

end GateResistorOfASwitchedOff
